import Mathlib

/-!
# Fresnel coefficients of a flat wall at imaginary frequency

A ground-state atom's attraction to a flat wall depends on how the wall reflects a dipole field at imaginary frequency iξ, ξ > 0. The wall is linear, homogeneous, isotropic, local and nonmagnetic, with relative permittivity ep = ε(iξ), and faces vacuum. A plane-wave component with wave number k parallel to the wall has the normal decay constant κ = √(k² + ξ²/c²) in vacuum and κₘ = √(k² + ep·ξ²/c²) in the wall, c being the speed of light. The dimensionless decay constants are v = cκ/ξ and vm = cκₘ/ξ = √(v² + ep − 1). The reflection coefficient rs is the ratio of reflected to incident electric amplitude for s polarization; rp is the ratio of magnetic amplitudes for p polarization. Continuity of the tangential fields gives one boundary condition for each polarization; these conditions are taken as given.
-/

open Real

namespace FresnelCoefficientsOfAFlatWall

/-- For v > 0, ep > 0 and v + vm ≠ 0, the Fresnel coefficient rs = (v − vm)/(v + vm) satisfies the s-wave boundary condition v(1 − rs) = vm(1 + rs). -/
theorem fresnel_rs_satisfies_boundary_condition (v ep vm rs : ℝ) (hv : 0 < v) (hep : 0 < ep) (hne : v + vm ≠ 0)
    (evm : vm = √(v ^ 2 + ep - 1)) (ers : rs = (v - vm) / (v + vm)) :
    v * (1 - rs) = vm * (1 + rs) := by
  subst ers evm
  field_simp
  ring

/-- For v > 0, ep > 0 and ep·v + vm ≠ 0, the Fresnel coefficient rp = (ep·v − vm)/(ep·v + vm) satisfies the p-wave boundary condition v(1 − rp) = vm(1 + rp)/ep. -/
theorem fresnel_rp_satisfies_boundary_condition (v ep vm rp : ℝ) (hv : 0 < v) (hep : 0 < ep) (hne : ep * v + vm ≠ 0)
    (evm : vm = √(v ^ 2 + ep - 1)) (erp : rp = (ep * v - vm) / (ep * v + vm)) :
    v * (1 - rp) = vm * (1 + rp) / ep := by
  subst erp evm
  field_simp
  ring

end FresnelCoefficientsOfAFlatWall
